import Mathlib

/-!
# Self-absorption in the O K fluorescence of a thick NiO crystal

A beam just above the O K edge strikes a flat NiO crystal, thick compared with the depth from which fluorescence escapes. O K fluorescence is detected through the irradiated face. Each O 1s hole emits an O K photon with fixed probability, isotropically; rays are not refracted or reflected, and scattered photons and secondary excitation are neglected.

The O 1s absorption coefficient is A(1 + x), where A is its smooth part and x the relative deviation from it. B is the absorption coefficient of all other channels at the incident energy, M the total one at the emitted energy. G is sin φ/sin θ, with φ the beam's and θ the detected ray's angle to the surface. The suppression factor s is A/(A + B + G·M); u and v are its values for two exit directions. y is the measured yield divided by the yield at x = 0.
-/

open Real

namespace SelfAbsorptionInTheOK

/-- For a positive relative deviation x of the 1s absorption from its smooth part, the relative deviation of the fluorescence yield from its value at x = 0 is x(1 − s)/(1 + x·s), with s = A/(A + B + G·M). -/
theorem relative_yield_deviation_of_thick_crystal (A B M G x : ℝ) (hA : 0 < A) (hB : 0 < B) (hM : 0 < M) (hG : 0 < G) (hx : 0 < x) :
    A * (1 + x) / (A * (1 + x) + B + G * M) / (A / (A + B + G * M)) - 1 = x * (1 - A / (A + B + G * M)) / (1 + x * A / (A + B + G * M)) := by
  field_simp
  ring

/-- The corrected height of the 1s absorption, y(1 − s)/(1 − s·y) in units of its smooth part, has the derivative (1 − s)/(1 − s·y)² with respect to the measured height y. -/
theorem deriv_corrected_height_wrt_measured_height (s y : ℝ) (hs : 0 < s) (hy : 0 < y) (hne : 1 - s * y ≠ 0) (hne1 : (1 - s * y) ^ 2 ≠ 0) :
    deriv (fun y ↦ y * (1 - s) / (1 - s * y)) y = (1 - s) / (1 - s * y) ^ 2 := by
  have hder : HasDerivAt (fun y ↦ y * (1 - s) / (1 - s * y)) _ y :=
    ((hasDerivAt_id' _).mul_const (1 - s)).fun_div (((hasDerivAt_id' _).const_mul s).const_sub 1) hne
  rw [hder.deriv]
  ring

/-- For two exit directions with equal solid angles, the summed yield divided by its value at x = 0 has the derivative 1 − (u² + v²)/(u + v) with respect to x at x = 0. -/
theorem initial_slope_of_yield_summed_over_two_directions (u v : ℝ) (hu : 0 < u) (hv : 0 < v) (hne : 1 + u * 0 ≠ 0) (hne1 : 1 + v * 0 ≠ 0) :
    deriv (fun x ↦ (u * (1 + x) / (1 + u * x) + v * (1 + x) / (1 + v * x)) / (u + v)) 0 = 1 - (u ^ 2 + v ^ 2) / (u + v) := by
  have hder : HasDerivAt (fun x ↦ (u * (1 + x) / (1 + u * x) + v * (1 + x) / (1 + v * x)) / (u + v)) _ 0 :=
    (((((hasDerivAt_id' _).const_add 1).const_mul u).fun_div (((hasDerivAt_id' _).const_mul u).const_add 1) (by positivity)).fun_add ((((hasDerivAt_id' _).const_add 1).const_mul v).fun_div (((hasDerivAt_id' _).const_mul v).const_add 1) (by positivity))).div_const (u + v)
  rw [hder.deriv]
  field_simp
  ring

end SelfAbsorptionInTheOK
